import Mathlib

/-!
# Growth rate of indium phosphide under competitive adsorption

Indium phosphide grows steadily from trimethylindium and phosphine, whose surface species M (indium) and V (phosphorus) compete for one kind of site. Each species occupies one site, neighbouring sites are occupied independently, and the reaction of neighbouring M and V is slow compared with desorption.

The symbols a and b are the partial pressures of trimethylindium and phosphine, each multiplied by the ratio of that precursor's adsorption coefficient to its desorption coefficient. The fractions of sites holding M and V are then a/(1 + a + b) and b/(1 + a + b). The coefficient k is the reaction rate of one neighbouring M–V pair times the number of neighbours of a site. The growth rate, in InP units per site and unit time, is k·a·b/(1 + a + b)². The symbol x is the phosphine pressure divided by its value at b = 1 + a, so b = (1 + a)·x.
-/

open Real

namespace GrowthRateOfIndiumPhosphideUnder

/-- The derivative of the growth rate with respect to the dimensionless phosphine pressure b, at fixed a, is k·a·(1 + a − b)/(1 + a + b)³. -/
theorem deriv_growth_rate_wrt_phosphine (a b k : ℝ) (ha : 0 < a) (hb : 0 < b) (hk : 0 < k) :
    deriv (fun b ↦ k * a * b / (1 + a + b) ^ 2) b = k * a * (1 + a - b) / (1 + a + b) ^ 3 := by
  have hder : HasDerivAt (fun b ↦ k * a * b / (1 + a + b) ^ 2) _ b :=
    ((hasDerivAt_id' _).const_mul (k * a)).fun_div (((hasDerivAt_id' _).const_add (1 + a)).fun_pow 2) (by positivity)
  rw [hder.deriv]
  field_simp
  ring

/-- At the dimensionless phosphine pressure b = 1 + a, the growth rate is k·a/(4(1 + a)). -/
theorem growth_rate_at_b_eq_one_add_a (a k : ℝ) (ha : 0 < a) (hk : 0 < k) :
    k * a * (1 + a) / (1 + a + (1 + a)) ^ 2 = k * a / (4 * (1 + a)) := by
  field_simp
  ring

/-- The growth rate equals k·a/(4(1 + a)) times one minus the square of (1 + a − b)/(1 + a + b). -/
theorem growth_rate_eq_peak_form (a b k : ℝ) (ha : 0 < a) (hb : 0 < b) (hk : 0 < k) :
    k * a * b / (1 + a + b) ^ 2 = k * a / (4 * (1 + a)) * (1 - ((1 + a - b) / (1 + a + b)) ^ 2) := by
  field_simp
  ring

/-- The growth rate equals k·a/(1 + a) times the fraction of sites holding phosphorus species times the fraction not holding them. -/
theorem growth_rate_from_phosphorus_coverage (a b k : ℝ) (ha : 0 < a) (hb : 0 < b) (hk : 0 < k) :
    k * a / (1 + a) * (b / (1 + a + b)) * (1 - b / (1 + a + b)) = k * a * b / (1 + a + b) ^ 2 := by
  field_simp
  ring

/-- The growth rate taken at b = 1 + a, which is k·a/(4(1 + a)), has the derivative k/(4(1 + a)²) with respect to the dimensionless trimethylindium pressure a. -/
theorem deriv_peak_rate_wrt_trimethylindium (a k : ℝ) (ha : 0 < a) (hk : 0 < k) :
    deriv (fun a ↦ k * a / (4 * (1 + a))) a = k / (4 * (1 + a) ^ 2) := by
  have hder : HasDerivAt (fun a ↦ k * a / (4 * (1 + a))) _ a :=
    ((hasDerivAt_id' _).const_mul k).fun_div (((hasDerivAt_id' _).const_add 1).const_mul 4) (by positivity)
  rw [hder.deriv]
  field_simp
  ring

/-- The local reaction order in phosphine, b times the derivative of the logarithm of the growth rate with respect to b at fixed a, is (1 + a − b)/(1 + a + b). -/
theorem reaction_order_in_phosphine (a b k : ℝ) (ha : 0 < a) (hb : 0 < b) (hk : 0 < k) :
    b * deriv (fun b ↦ log (k * a * b / (1 + a + b) ^ 2)) b = (1 + a - b) / (1 + a + b) := by
  have hder : HasDerivAt (fun b ↦ log (k * a * b / (1 + a + b) ^ 2)) _ b :=
    (((hasDerivAt_id' _).const_mul (k * a)).fun_div (((hasDerivAt_id' _).const_add (1 + a)).fun_pow 2) (by positivity)).log (by positivity)
  rw [hder.deriv]
  field_simp
  ring

/-- At the relative phosphine pressure x, the growth rate is k·a/(4(1 + a)) times 4x/(1 + x)². -/
theorem growth_rate_at_relative_phosphine_pressure (a k x : ℝ) (ha : 0 < a) (hk : 0 < k) (hx : 0 < x) :
    k * a * ((1 + a) * x) / (1 + a + (1 + a) * x) ^ 2 = k * a / (4 * (1 + a)) * 4 * x / (1 + x) ^ 2 := by
  field_simp

end GrowthRateOfIndiumPhosphideUnder
